import Mathlib

/-!
# Löwdin's spin projector: eigenvalue differences and the three-factor product as a sum

For spin-1/2 particles (ħ = 1), the squared total spin Ŝ² has eigenvalues J(J+1). Among states with S_z = S, the spins present are J = S + j with j = 0, 1, …, n, where n is the number of down spins. On spin S + j, the operator Ŝ² − S(S+1) has eigenvalue ξ_j = j(2S+1+j). Löwdin's projector onto spin S is the product of the factors 1 − [Ŝ² − S(S+1)]/ξ_j for j = 1, …, n.

The theorems are algebraic identities for positive real numbers. Sv is the wanted spin S, y is the excess j = J − S, and X stands for an eigenvalue of Ŝ² − S(S+1). The first three denominators are ξ₁ = 2Sv + 2, ξ₂ = 2(2Sv + 3) and ξ₃ = 3(2Sv + 4).
-/

open Real

namespace LWdinSSpinProjectorEigenvalue

/-- For positive Sv and y, the value of J(J+1) at J = Sv + y exceeds its value at J = Sv by y(2Sv + 1 + y). -/
theorem spin_squared_eigenvalue_difference (Sv y : ℝ) (hSv : 0 < Sv) (hy : 0 < y) :
    (Sv + y) * (Sv + y + 1) - Sv * (Sv + 1) = y * (2 * Sv + 1 + y) := by
  ring

/-- For positive X and Sv, the product (1 − X/ξ₁)(1 − X/ξ₂)(1 − X/ξ₃) of the first three Löwdin factors equals the alternating sum 1 − X/ξ₁ + X(X − ξ₁)/(ξ₁ξ₂) − X(X − ξ₁)(X − ξ₂)/(ξ₁ξ₂ξ₃). -/
theorem three_factor_lowdin_product_eq_alternating_sum (X Sv : ℝ) (hX : 0 < X) (hSv : 0 < Sv) :
    (1 - X / (2 * Sv + 2)) * (1 - X / (2 * (2 * Sv + 3))) * (1 - X / (3 * (2 * Sv + 4))) = 1 - X / (2 * Sv + 2) + X * (X - (2 * Sv + 2)) / (2 * (2 * Sv + 2) * (2 * Sv + 3)) - X * (X - (2 * Sv + 2)) * (X - 2 * (2 * Sv + 3)) / (6 * (2 * Sv + 2) * (2 * Sv + 3) * (2 * Sv + 4)) := by
  field_simp
  ring

end LWdinSSpinProjectorEigenvalue
